import Mathlib

/-!
# Algebraic steps in the free-energy decay of an overdamped particle in a convex trap

An overdamped particle with constant mobility μ at temperature T moves in a potential U with Hess U ≥ κI, κ > 0. Its probability density is advanced in time steps τ: ρₙ₊₁ minimises the free energy ∫ρU dx + kT∫ρ ln ρ dx (k is Boltzmann's constant) plus the squared quadratic transport distance from ρₙ divided by 2μτ. Eₙ is the free energy of ρₙ in excess of that of the equilibrium density ρ_eq.

In the theorems, q is κ, hh is μτ, W is the transport distance between ρₙ₊₁ and ρₙ, and D is that between ρₙ₊₁ and ρ_eq; all are taken positive. Convexity along transport paths gives Eₙ₊₁ ≤ W·D/hh − q·D²/2 and Eₙ − Eₙ₊₁ ≥ (W²/hh)(1 + q·hh/2), which are not proved here. The theorems are two algebraic identities used in passing from these inequalities to Eₙ₊₁ ≤ Eₙ/(1 + q·hh)².
-/

open Real

namespace AlgebraicStepsInTheFreeEnergy

/-- The two upper bounds on the excess free energy after a step, W²/(2q·hh²) and W·D/hh − q·D²/2, differ by (q·D − W/hh)²/(2q). -/
theorem difference_of_excess_energy_bounds_eq_square (q W D hh : ℝ) (hq : 0 < q) (hW : 0 < W) (hD : 0 < D) (hhh : 0 < hh) :
    W ^ 2 / (2 * q * hh ^ 2) - (W * D / hh - q * D ^ 2 / 2) = (q * D - W / hh) ^ 2 / (2 * q) := by
  field_simp
  ring

/-- The factor 1 + 2q·hh(1 + q·hh/2) in the one-step bound on the excess free energy equals (1 + q·hh)², that is, (1 + μκτ)². -/
theorem one_step_decay_factor_eq_square (q hh : ℝ) (hq : 0 < q) (hhh : 0 < hh) :
    1 + 2 * q * hh * (1 + q * hh / 2) = (1 + q * hh) ^ 2 := by
  ring

end AlgebraicStepsInTheFreeEnergy
